import Mathlib

/-!
# Dopant balance at a sputtered surface in phosphine plasma doping

Ions from a phosphine–hydrogen plasma dope and sputter an undoped wafer. A uniformly mixed surface layer holds Ns atoms per area, with phosphorus fraction cc; Ph is the ion fluence. Per ion, qs phosphorus atoms stick, while yd·cc phosphorus atoms and ys·(1 − cc) host atoms are sputtered. The net loss per ion is w = yd·cc + ys·(1 − cc) − qs. An eroding surface (w > 0) takes in undoped material from below, so Ns·d(cc)/d(Ph) = qs − yd·cc. An advancing surface (w < 0) buries material, adding the term cc·w.

With phosphine gas fraction xs, a fraction f = ks·xs/(1 − xs + ks·xs) of the ions carries phosphorus; ks is the odds enhancement factor. Neutrals supply rs·xs atoms per ion, so qs = f + rs·xs. At the reference bias, yd = Ah + (Ap − Ah)·f, with dopant yields Ah for hydrogen ions and Ap for phosphorus-bearing ions.
-/

open Real

namespace DopantBalanceAtASputteredSurface

/-- For an advancing surface, the layer's dopant gain per ion, qs − yd·cc + cc·w, equals (1 − cc)·(ys − w). -/
theorem advancing_surface_dopant_balance_factorises (qs yd ys cc : ℝ) (hqs : 0 < qs) (hyd : 0 < yd) (hys : 0 < ys) (hcc : 0 < cc) :
    qs - yd * cc + cc * (yd * cc + ys * (1 - cc) - qs) = (1 - cc) * (ys - (yd * cc + ys * (1 - cc) - qs)) := by
  ring

/-- At cc = qs/yd, the steady fraction of the erosion balance, the net loss of atoms per ion equals the host sputtering term ys·(1 − qs/yd). -/
theorem net_loss_at_steady_dopant_fraction (qs yd ys : ℝ) (hqs : 0 < qs) (hyd : 0 < yd) (hys : 0 < ys) :
    yd * (qs / yd) + ys * (1 - qs / yd) - qs = ys * (1 - qs / yd) := by
  field_simp
  ring

/-- As a function of the fluence Ph, the dopant fraction cc = (qs/yd)·(1 − exp(−yd·Ph/Ns)) satisfies the erosion balance Ns·d(cc)/d(Ph) = qs − yd·cc. -/
theorem exponential_approach_solves_erosion_balance (qs yd Ns Ph : ℝ) (hqs : 0 < qs) (hyd : 0 < yd) (hNs : 0 < Ns) (hPh : 0 < Ph) :
    Ns * deriv (fun Ph ↦ qs / yd * (1 - exp ((-yd) * Ph / Ns))) Ph = qs - yd * (qs / yd * (1 - exp ((-yd) * Ph / Ns))) := by
  have hder : HasDerivAt (fun Ph ↦ qs / yd * (1 - exp ((-yd) * Ph / Ns))) _ Ph :=
    ((((hasDerivAt_id' _).const_mul (-yd)).div_const Ns).exp.const_sub 1).const_mul (qs / yd)
  rw [hder.deriv]
  field_simp
  ring

/-- At the reference bias, the phosphorus supply per ion minus the dopant yield, multiplied by the nonzero factor 1 − xs + ks·xs, equals rs·(ks − 1)·xs² + (ks + rs + Ah − ks·Ap)·xs − Ah. -/
theorem scaled_supply_minus_yield_is_quadratic_in_phosphine_fraction (ks rs Ah Ap xs : ℝ) (hks : 0 < ks) (hrs : 0 < rs) (hAh : 0 < Ah) (hAp : 0 < Ap)
    (hxs : 0 < xs) (hne : 1 - xs + ks * xs ≠ 0) :
    (1 - xs + ks * xs) * (ks * xs / (1 - xs + ks * xs) + rs * xs - Ah - (Ap - Ah) * ks * xs / (1 - xs + ks * xs)) = rs * (ks - 1) * xs ^ 2 + (ks + rs + Ah - ks * Ap) * xs - Ah := by
  grind

/-- For an eroding surface, the w host atoms taken in from below per ion, minus the ys·(1 − cc) sputtered at the top, equal yd·cc − qs. This difference does not contain the host yield ys. -/
theorem host_balance_independent_of_host_yield (qs yd ys cc : ℝ) (hqs : 0 < qs) (hyd : 0 < yd) (hys : 0 < ys) (hcc : 0 < cc) :
    yd * cc + ys * (1 - cc) - qs - ys * (1 - cc) = yd * cc - qs := by
  ring

end DopantBalanceAtASputteredSurface
